import Mathlib

/-!
# Product crossovers in the equilibrium etching of silicon by HCl

Hydrogen chloride in hydrogen etches silicon to SiCl₂, SiHCl₃ and SiCl₄. The gas is ideal and in equilibrium with pure solid silicon at a fixed temperature. ph is the equilibrium partial pressure of H₂. The equilibrium constants, written with partial pressures p, are Kd = p(SiCl₂)·p(H₂)/p(HCl)², K3 = p(SiHCl₃)·p(H₂)/p(HCl)³ and K4 = p(SiCl₄)·p(H₂)²/p(HCl)⁴. Solved for the products, they give each product pressure as a function of the HCl pressure and ph. The feed contains only HCl and H₂; xf is its mole fraction of HCl and rf its atomic ratio Cl/H.
-/

open Real

namespace ProductCrossoversInTheEquilibriumEtching

/-- At the HCl pressure Kd/K3, the equilibrium pressures of SiCl₂ and SiHCl₃ are equal. -/
theorem sicl2_eq_sihcl3_at_crossover (ph Kd K3 : ℝ) (hph : 0 < ph) (hKd : 0 < Kd) (hK3 : 0 < K3) :
    Kd * (Kd / K3) ^ 2 / ph = K3 * (Kd / K3) ^ 3 / ph := by
  field_simp

/-- At the HCl pressure √(Kd·ph/K4), the equilibrium pressures of SiCl₂ and SiCl₄ are equal. -/
theorem sicl2_eq_sicl4_at_crossover (ph Kd K4 : ℝ) (hph : 0 < ph) (hKd : 0 < Kd) (hK4 : 0 < K4) :
    Kd * (√(Kd * ph / K4)) ^ 2 / ph = K4 * (√(Kd * ph / K4)) ^ 4 / ph ^ 2 := by
  grind

/-- At the HCl pressure K3·ph/K4, the equilibrium pressures of SiHCl₃ and SiCl₄ are equal. -/
theorem sihcl3_eq_sicl4_at_crossover (ph K3 K4 : ℝ) (hph : 0 < ph) (hK3 : 0 < K3) (hK4 : 0 < K4) :
    K3 * (K3 * ph / K4) ^ 3 / ph = K4 * (K3 * ph / K4) ^ 4 / ph ^ 2 := by
  field_simp

/-- If the feed has the Cl/H ratio rf = xf/(2 − xf), then its HCl mole fraction xf equals 2·rf/(1 + rf). -/
theorem feed_mole_fraction_from_cl_h_ratio (xf rf : ℝ) (hxf : 0 < xf) (hne : 2 - xf ≠ 0) (hne1 : 1 + rf ≠ 0)
    (erf : rf = xf / (2 - xf)) :
    2 * rf / (1 + rf) = xf := by
  subst erf
  field_simp
  ring

end ProductCrossoversInTheEquilibriumEtching
